import Mathlib

/-!
# Channel potential under a packet of stored electrons at the drain

Electrons stored beside an n-channel cell's drain shift the flat-band voltage Vf by ds, which equals Ds over a packet of width w and vanishes beyond. The channel is a fully depleted film (permittivity es, thickness ts, fixed charge density −qN) with one potential ψ(y) at distance y from the drain. The gate has voltage Vg and capacitance Cs per area; no flux leaves the back face.

The departure u = ψ−ψ₀ from the long-channel potential ψ₀ = Vg−Vf−qN·ts/Cs is written us; curv is d²ψ/dy². With λ² = es·ts/Cs, x = y/λ and b = w/λ. For a remote source, u = As·exp(b−x) beyond the packet. For a finite channel at the drain bias that just removes the barrier (where u < 0), u touches zero at x = xc inside the packet. The theorems take all their variables positive.
-/

open Real

namespace ChannelPotentialUnderAPacketOf

/-- With ψ = us + ψ₀, the difference between the two sides of Gauss's law for a slice of the film, divided by Cs, equals λ²·curv − us − ds. -/
theorem gauss_law_residual_in_terms_of_departure (es ts Cs Vg Vf qN us ds curv : ℝ) (hes : 0 < es) (hts : 0 < ts) (hCs : 0 < Cs)
    (hVg : 0 < Vg) (hVf : 0 < Vf) (hqN : 0 < qN) (hus : 0 < us) (hds : 0 < ds)
    (hcurv : 0 < curv) :
    (es * ts * curv + Cs * (Vg - Vf - ds - (us + Vg - Vf - qN * ts / Cs)) - qN * ts) / Cs = es * ts / Cs * curv - us - ds := by
  field_simp
  ring

/-- The solution inside the packet with the matched coefficients, −Ds + (As + Ds)·cosh(b − x) + As·sinh(b − x), equals Ds·(cosh(b − x) − 1) + As·exp(b − x). -/
theorem inner_solution_cosh_exp_form (x b Ds As : ℝ) (hx : 0 < x) (hb : 0 < b) (hDs : 0 < Ds) (hAs : 0 < As) :
    (-Ds) + (As + Ds) * cosh (b - x) + As * sinh (b - x) = Ds * (cosh (b - x) - 1) + As * exp (b - x) := by
  simp only [Real.sinh_eq, Real.cosh_eq, Real.tanh_eq_sinh_div_cosh]
  field_simp
  ring

/-- For a remote source, the solution inside the packet takes the value As at the packet edge x = b. -/
theorem inner_solution_value_at_packet_edge (b Ds As : ℝ) (hb : 0 < b) (hDs : 0 < Ds) (hAs : 0 < As) :
    Ds * (cosh (b - b) - 1) + As * exp (b - b) = As := by
  norm_num

/-- For a remote source, the derivative with respect to x of the solution inside the packet is −As at the packet edge x = b. -/
theorem inner_solution_slope_at_packet_edge (b Ds As : ℝ) (hb : 0 < b) (hDs : 0 < Ds) (hAs : 0 < As) :
    deriv (fun x ↦ Ds * (cosh (b - x) - 1) + As * exp (b - x)) b = -As := by
  have hder : HasDerivAt (fun x ↦ Ds * (cosh (b - x) - 1) + As * exp (b - x)) _ b :=
    ((((hasDerivAt_id' _).const_sub b).cosh.sub_const 1).const_mul Ds).fun_add (((hasDerivAt_id' _).const_sub b).exp.const_mul As)
  rw [hder.deriv]
  norm_num

/-- In the finite channel, the solution beyond the packet, Ds·(cosh(x − xc) − cosh(x − b)), and the solution inside it, Ds·(cosh(x − xc) − 1), have the same value at the packet edge x = b. -/
theorem finite_channel_values_match_at_packet_edge (b Ds xc : ℝ) (hb : 0 < b) (hDs : 0 < Ds) (hxc : 0 < xc) :
    Ds * (cosh (b - xc) - cosh (b - b)) = Ds * (cosh (b - xc) - 1) := by
  norm_num

/-- In the finite channel, the derivative with respect to x of the solution beyond the packet is Ds·sinh(b − xc) at the packet edge x = b. -/
theorem finite_channel_outer_slope_at_packet_edge (b Ds xc : ℝ) (hb : 0 < b) (hDs : 0 < Ds) (hxc : 0 < xc) :
    deriv (fun x ↦ Ds * (cosh (x - xc) - cosh (x - b))) b = Ds * sinh (b - xc) := by
  have hder : HasDerivAt (fun x ↦ Ds * (cosh (x - xc) - cosh (x - b))) _ b :=
    (((hasDerivAt_id' _).sub_const xc).cosh.fun_sub ((hasDerivAt_id' _).sub_const b).cosh).const_mul Ds
  rw [hder.deriv]
  norm_num

end ChannelPotentialUnderAPacketOf
